import Mathlib

/-!
# Coupled growth of Cu₃Sn and Cu₆Sn₅ between copper and tin

Planar layers of Cu₃Sn and Cu₆Sn₅ grow by diffusion between pure Cu and pure Sn. The volume per atom is the same in all phases, and the flux is uniform across each layer.

For Cu₃Sn and Cu₆Sn₅ respectively, u and v are the Sn atom fractions, q1 and q2 the Sn fluxes towards Cu (atoms per area and time, times the volume per atom), and d1 and d2 the interdiffusion coefficients integrated over the Sn fraction across the layer. s is the thickness of Cu₆Sn₅, z the thickness of Cu₃Sn divided by s, aa = (1 − u)/(1 − v) and bb = v/u.

In a single layer with interdiffusion coefficient d0 · prof, prof is the Sn fraction at distance y from the Cu-side face, na its value at that face, and q the flux, defined like q1.
-/

open Real

namespace CoupledGrowthOfCuSnAnd

/-- With an interdiffusion coefficient proportional to the Sn fraction, the square-root profile prof gives, by Fick's first law, the same flux q at every depth y inside the layer. -/
theorem sqrt_profile_carries_uniform_flux (y na d0 q prof : ℝ) (hy : 0 < y) (hna : 0 < na) (hd0 : 0 < d0) (hq : 0 < q)
    (eprof : prof = √(na ^ 2 + 2 * q * y / d0)) :
    d0 * prof * deriv (fun y ↦ √(na ^ 2 + 2 * q * y / d0)) y = q := by
  subst eprof
  have hder : HasDerivAt (fun y ↦ √(na ^ 2 + 2 * q * y / d0)) _ y :=
    ((((hasDerivAt_id' _).const_mul (2 * q)).div_const d0).const_add (na ^ 2)).sqrt (by positivity)
  rw [hder.deriv]
  field_simp

/-- The growth rate of Cu₃Sn, written as the difference of the velocities of its two interfaces, equals (v·q1/u − q2)/(v − u). -/
theorem cu3sn_growth_rate_from_interface_velocities (u v q1 q2 : ℝ) (hu : 0 < u) (hv : 0 < v) (hq1 : 0 < q1) (hq2 : 0 < q2) (hne : v - u ≠ 0) :
    q1 / u - (q2 - q1) / (v - u) = (v * q1 / u - q2) / (v - u) := by
  field_simp
  ring

/-- The rate of change of the thickness ratio times (v − u), formed from the growth laws of both layers, equals minus a quadratic polynomial in z, divided by z·s². -/
theorem thickness_ratio_rate_eq_neg_quadratic (u v d1 d2 z s : ℝ) (hu : 0 < u) (hv : 0 < v) (hd1 : 0 < d1) (hd2 : 0 < d2) (hz : 0 < z)
    (hs : 0 < s) (hne : (1 - v) * s ≠ 0) (hne1 : 1 - v ≠ 0) :
    (v * d1 / (u * z * s) - d2 / s - z * ((1 - u) * d2 / ((1 - v) * s) - d1 / (z * s))) / s = (-((1 - u) / (1 - v) * d2 * z ^ 2 + (d2 - d1) * z - d1 * v / u)) / (z * s ^ 2) := by
  field_simp
  ring

/-- For growth at constant thickness ratio, d1/d2 divided by z is (aa·z + 1)/(z + bb). The derivative of this expression with respect to z is (aa·bb − 1)/(z + bb)². -/
theorem deriv_coefficient_ratio_over_thickness_ratio (z aa bb : ℝ) (hz : 0 < z) (haa : 0 < aa) (hbb : 0 < bb) :
    deriv (fun z ↦ (aa * z + 1) / (z + bb)) z = (aa * bb - 1) / (z + bb) ^ 2 := by
  have hder : HasDerivAt (fun z ↦ (aa * z + 1) / (z + bb)) _ z :=
    (((hasDerivAt_id' _).const_mul aa).add_const 1).fun_div ((hasDerivAt_id' _).add_const bb) (by positivity)
  rw [hder.deriv]
  ring

end CoupledGrowthOfCuSnAnd
